import Mathlib

/-!
# Leg widths, leg conductance and noise-equivalent power of a thermopile

A thermopile has n couples, thermally in parallel and electrically in series, between an isothermal, slightly warmed absorber and a frame at temperature u; kt is Boltzmann's constant times u. Legs 1 and 2 have constant thermal conductivities ca, cb, resistivities ra, rb, widths x·w, w, length ll and thickness tt; sb is the difference of their Seebeck coefficients. Contact resistance and lateral heat exchange are neglected; readout is at open circuit. The legs have total thermal conductance g = (n·tt/ll)(ca·x·w + cb·w) and resistance R = (n·ll/tt)(ra/(x·w) + rb/w); g0 is a parallel parasitic thermal conductance. With Johnson noise alone, the squared noise-equivalent power for unit bandwidth is NEP² = 4·kt·R·(g0+g)²/(n·sb)². Write F(x) = (ca·x+cb)(ra/x+rb). The figure of merit z = sb²/(√(ca·ra)+√(cb·rb))² is sb²/F at the optimum width ratio. The factor s rescales material 2. All quantities are positive.
-/

open Real

namespace LegWidthsLegConductanceAndNoise

/-- When both legs have the same width w, the product of the total leg conductance and the resistance is n²(ca + cb)(ra + rb), whatever the width, length and thickness. -/
theorem conductance_times_resistance_equal_widths (ca cb ra rb w n ll tt : ℝ) (hca : 0 < ca) (hcb : 0 < cb) (hra : 0 < ra) (hrb : 0 < rb)
    (hw : 0 < w) (hn : 0 < n) (hll : 0 < ll) (htt : 0 < tt) :
    n * tt / ll * (ca * w + cb * w) * (n * ll / tt * (ra / w + rb / w)) = n ^ 2 * (ca + cb) * (ra + rb) := by
  field_simp

/-- The factor (g0 + g)²/g of NEP² has derivative 1 − g0²/g² with respect to the leg conductance g. -/
theorem deriv_conductance_factor (g g0 : ℝ) (hg : 0 < g) (hg0 : 0 < g0) :
    deriv (fun g ↦ (g0 + g) ^ 2 / g) g = 1 - g0 ^ 2 / g ^ 2 := by
  have hder : HasDerivAt (fun g ↦ (g0 + g) ^ 2 / g) _ g :=
    (((hasDerivAt_id' _).const_add g0).fun_pow 2).fun_div (hasDerivAt_id' _) (by positivity)
  rw [hder.deriv]
  field_simp
  ring

/-- The factor F at width ratio x = 1/s equals the equal-width factor (ca + s·cb)(ra + rb/s) of a couple whose second material has conductivity s·cb and resistivity rb/s. -/
theorem width_factor_at_inverse_scale_eq_rescaled_equal_widths (ca cb ra rb s : ℝ) (hca : 0 < ca) (hcb : 0 < cb) (hra : 0 < ra) (hrb : 0 < rb)
    (hs : 0 < s) :
    (ca * (1 / s) + cb) * (ra / (1 / s) + rb) = (ca + s * cb) * (ra + rb / s) := by
  field_simp

/-- For legs of widths x·w and w, the product of the total leg conductance and the resistance is n²·F(x). -/
theorem conductance_times_resistance_at_width_ratio (ca cb ra rb x w n ll tt : ℝ) (hca : 0 < ca) (hcb : 0 < cb) (hra : 0 < ra) (hrb : 0 < rb)
    (hx : 0 < x) (hw : 0 < w) (hn : 0 < n) (hll : 0 < ll) (htt : 0 < tt) :
    n * tt / ll * (ca * x * w + cb * w) * (n * ll / tt * (ra / (x * w) + rb / w)) = n ^ 2 * (ca * x + cb) * (ra / x + rb) := by
  field_simp

/-- The derivative of ln F with respect to x, multiplied by x, equals the share of leg 1 in the leg conductance minus its share in the resistance. -/
theorem log_deriv_width_factor_eq_share_difference (ca cb ra rb x : ℝ) (hca : 0 < ca) (hcb : 0 < cb) (hra : 0 < ra) (hrb : 0 < rb)
    (hx : 0 < x) :
    x * deriv (fun x ↦ log ((ca * x + cb) * (ra / x + rb))) x = ca * x / (ca * x + cb) - ra / x / (ra / x + rb) := by
  have hder : HasDerivAt (fun x ↦ log ((ca * x + cb) * (ra / x + rb))) _ x :=
    ((((hasDerivAt_id' _).const_mul ca).add_const cb).fun_mul (((hasDerivAt_const _ ra).fun_div (hasDerivAt_id' _) (by positivity)).add_const rb)).log (by positivity)
  rw [hder.deriv]
  field_simp
  ring

/-- With R = n²·F(x)/g inserted, the Johnson-noise NEP² equals (4·kt/sb²)·F(x)·(g0 + g)²/g, in which the number of couples n has cancelled. -/
theorem nep_sq_separates_width_ratio_and_conductance (ca cb ra rb x n g g0 sb kt : ℝ) (hca : 0 < ca) (hcb : 0 < cb) (hra : 0 < ra)
    (hrb : 0 < rb) (hx : 0 < x) (hn : 0 < n) (hg : 0 < g) (hg0 : 0 < g0) (hsb : 0 < sb)
    (hkt : 0 < kt) :
    4 * kt * (n ^ 2 * (ca * x + cb) * (ra / x + rb) / g) * (g0 + g) ^ 2 / (n * sb) ^ 2 = 4 * kt / sb ^ 2 * (ca * x + cb) * (ra / x + rb) * (g0 + g) ^ 2 / g := by
  field_simp

/-- The factor (g0 + g)²/g of NEP² equals 4·g0 plus the term (g − g0)²/g. -/
theorem conductance_factor_eq_constant_add_square (g g0 : ℝ) (hg : 0 < g) (hg0 : 0 < g0) :
    (g0 + g) ^ 2 / g = 4 * g0 + (g - g0) ^ 2 / g := by
  field_simp
  ring

/-- At g = g0 and the optimum width ratio, the heat-flow noise term 4u²(g0 + g) divided by the Johnson term 4u(g0 + g)²/(z·g) is z·u/2. Both contributions to NEP² are written without their common factor, Boltzmann's constant. -/
theorem heat_flow_to_johnson_ratio_at_optimum (g0 z u : ℝ) (hg0 : 0 < g0) (hz : 0 < z) (hu : 0 < u) :
    4 * u ^ 2 * (g0 + g0) / (4 * u * (g0 + g0) ^ 2 / (z * g0)) = z * u / 2 := by
  field_simp
  ring

end LegWidthsLegConductanceAndNoise
